import Mathlib

/-!
# Precursor density in a trench hole and above a wafer

Polysilicon grows on a wafer with deep round holes from a dilute precursor gas in steady state. Molecules stick with a small probability on each hit, and the flux arriving at a surface is a quarter of mean thermal speed times density.

In the first theorem, a hole has depth L and diameter d, and z is the distance from its mouth. Molecules collide only with the walls, where they stick with probability s or are re-emitted diffusely. Absorption on the floor is neglected. The profile is the density divided by its value at the mouth.

In the second theorem, a stagnant layer of thickness dl, without gas reactions, separates the wafer from well-mixed gas of precursor density cb. Here s is the effective sticking coefficient of the patterned wafer front, v the mean thermal speed, Dg the precursor's diffusivity in the reactor gas, and csurf the density just above the wafer.
-/

open Real

namespace PrecursorDensityInATrenchHole

/-- The density profile cosh(φ(1 − z/L))/cosh φ, with φ = (L/d)√(3s), has zero slope at the hole floor z = L. -/
theorem hole_density_slope_zero_at_floor (L d s : ℝ) (hL : 0 < L) (hd : 0 < d) (hs : 0 < s) :
    deriv (fun z ↦ cosh (L / d * √(3 * s) * (1 - z / L)) / cosh (L / d * √(3 * s))) L = 0 := by
  have hder : HasDerivAt (fun z ↦ cosh (L / d * √(3 * s) * (1 - z / L)) / cosh (L / d * √(3 * s))) _ L :=
    ((((hasDerivAt_id' _).div_const L).const_sub 1).const_mul (L / d * √(3 * s))).cosh.div_const (cosh (L / d * √(3 * s)))
  rw [hder.deriv]
  simp only [Real.sinh_eq, Real.cosh_eq, Real.tanh_eq_sinh_div_cosh]
  field_simp
  ring

/-- If the density just above the wafer is cb/(1 + s·v·dl/(4·Dg)), the diffusive flux through the stagnant layer equals the flux absorbed by the wafer. -/
theorem surface_density_balances_diffusion_and_absorption (v s Dg cb dl csurf : ℝ) (hv : 0 < v) (hs : 0 < s) (hDg : 0 < Dg) (hcb : 0 < cb)
    (hdl : 0 < dl) (ecsurf : csurf = cb / (1 + s * v * dl / (4 * Dg))) :
    Dg * (cb - csurf) / dl = s * v * csurf / 4 := by
  subst ecsurf
  field_simp
  ring

end PrecursorDensityInATrenchHole
